import Mathlib

/-!
# Crater shape and efficiency in Gaussian laser drilling

A film is drilled by n identical Gaussian pulses of 1/e² radius ws at normal incidence. Absorption follows the Beer–Lambert law with coefficient ab, without reflection. Each pulse independently removes material absorbing at least ab·Ft per volume, Ft being the threshold fluence; L = ln(peak fluence/Ft) > 0. F0 is a ray's fluence at the surface, ss its path length in the film.

Taken as given are the crater depth (n/ab)(L − 2r²/ws²) at radius r inside the rim radius R = ws·√(L/2), the pulse energy E = π·ws²·Ft·exp(L)/2, the crater volume V = π·n·ws²·L²/(4·ab) and the efficiency η = V/(nE) = L²·exp(−L)/(2·ab·Ft).

A via through a film of thickness hh on a non-ablating pad has a floor of radius r_b, and ua = 2r_b²/ws². The variable y stands for either ua or ab·hh/n.
-/

open Real

namespace CraterShapeAndEfficiencyInGaussian

/-- The energy absorbed per unit volume, the negative derivative of the Beer–Lambert fluence with respect to the path length ss, equals ab times the local fluence. -/
theorem absorbed_energy_density (ab F0 ss : ℝ) (hab : 0 < ab) (hF0 : 0 < F0) (hss : 0 < ss) :
    -deriv (fun ss ↦ F0 * exp ((-ab) * ss)) ss = ab * F0 * exp ((-ab) * ss) := by
  have hder : HasDerivAt (fun ss ↦ F0 * exp ((-ab) * ss)) _ ss :=
    ((hasDerivAt_id' _).const_mul (-ab)).exp.const_mul F0
  rw [hder.deriv]
  ring

/-- The wall slope 4·n·r/(ab·ws²), evaluated at the rim r = R, equals twice the central depth n·L/ab divided by R. -/
theorem rim_slope_eq_twice_depth_over_radius (ws L ab n : ℝ) (hws : 0 < ws) (hL : 0 < L) (hab : 0 < ab) (hn : 0 < n) :
    4 * n * (ws * √(L / 2)) / (ab * ws ^ 2) = 2 * (n * L / ab) / (ws * √(L / 2)) := by
  field_simp
  rw [Real.sq_sqrt (by positivity)]
  ring

/-- Half the volume of the cylinder with the rim radius R and the central depth n·L/ab equals the expression for the crater volume V. -/
theorem half_cylinder_eq_crater_volume (ws L ab n : ℝ) (hws : 0 < ws) (hL : 0 < L) (hab : 0 < ab) (hn : 0 < n) :
    π * (ws ^ 2 * L / 2) * (n * L / ab) / 2 = π * n * ws ^ 2 * L ^ 2 / (4 * ab) := by
  ring

/-- The derivative of the efficiency η with respect to L is L·(2 − L)·exp(−L)/(2·ab·Ft). -/
theorem efficiency_derivative (L ab Ft : ℝ) (hL : 0 < L) (hab : 0 < ab) (hFt : 0 < Ft) :
    deriv (fun L ↦ L ^ 2 * exp (-L) / (2 * ab * Ft)) L = L * (2 - L) * exp (-L) / (2 * ab * Ft) := by
  have hder : HasDerivAt (fun L ↦ L ^ 2 * exp (-L) / (2 * ab * Ft)) _ L :=
    (((hasDerivAt_id' _).fun_pow 2).fun_mul (hasDerivAt_id' _).fun_neg.exp).div_const (2 * ab * Ft)
  rw [hder.deriv]
  ring

/-- The energy passing into the material beneath the crater, the threshold fluence times the area within the rim, is the fraction L·exp(−L) of the pulse energy. -/
theorem energy_fraction_below_crater (ws L Ft : ℝ) (hws : 0 < ws) (hL : 0 < L) (hFt : 0 < Ft) :
    π * (ws ^ 2 * L / 2) * Ft / (π * ws ^ 2 * Ft * exp L / 2) = L * exp (-L) := by
  simp only [Real.exp_add, Real.exp_sub, Real.exp_neg]
  field_simp

/-- The energy required for removal, ab·Ft times the volume removed by one pulse, is the fraction L²·exp(−L)/2 of the pulse energy. -/
theorem energy_fraction_required_for_removal (ws L ab Ft : ℝ) (hws : 0 < ws) (hL : 0 < L) (hab : 0 < ab) (hFt : 0 < Ft) :
    ab * Ft * (π * ws ^ 2 * L ^ 2 / (4 * ab)) / (π * ws ^ 2 * Ft * exp L / 2) = L ^ 2 * exp (-L) / 2 := by
  simp only [Real.exp_add, Real.exp_sub, Real.exp_neg]
  field_simp
  ring

/-- The derivative with respect to L of the energy fraction required for removal equals the fraction passing beneath the crater minus the fraction required for removal. -/
theorem removal_fraction_derivative (L : ℝ) (hL : 0 < L) :
    deriv (fun L ↦ L ^ 2 * exp (-L) / 2) L = L * exp (-L) - L ^ 2 * exp (-L) / 2 := by
  have hder : HasDerivAt (fun L ↦ L ^ 2 * exp (-L) / 2) _ L :=
    (((hasDerivAt_id' _).fun_pow 2).fun_mul (hasDerivAt_id' _).fun_neg.exp).div_const 2
  rw [hder.deriv]
  ring

/-- The squared rim radius minus the squared floor radius r_b² = ws²·(L − ab·hh/n)/2 equals ws²·ab·hh/(2n), independent of the peak fluence. -/
theorem rim_radius_sq_sub_floor_radius_sq (ws L ab n hh : ℝ) (hws : 0 < ws) (hL : 0 < L) (hab : 0 < ab) (hn : 0 < n) (hhh : 0 < hh) :
    ws ^ 2 * L / 2 - ws ^ 2 * (L - ab * hh / n) / 2 = ws ^ 2 * ab * hh / (2 * n) := by
  ring

/-- For L = ua + ab·hh/n, the crater depth at the radius r_b = ws·√(ua/2) equals the film thickness hh. -/
theorem depth_at_floor_radius_eq_thickness (ws ab n ua hh : ℝ) (hws : 0 < ws) (hab : 0 < ab) (hn : 0 < n) (hua : 0 < ua)
    (hhh : 0 < hh) :
    n / ab * (ua + ab * hh / n - 2 * (ws * √(ua / 2)) ^ 2 / ws ^ 2) = hh := by
  field_simp
  rw [Real.sq_sqrt (by positivity)]
  ring

/-- For positive y, the factor exp(y)/y in the total energy spent on opening a given floor has the derivative (y − 1)·exp(y)/y² with respect to y. -/
theorem via_energy_factor_derivative (y : ℝ) (hy : 0 < y) :
    deriv (fun y ↦ exp y / y) y = (y - 1) * exp y / y ^ 2 := by
  have hder : HasDerivAt (fun y ↦ exp y / y) _ y :=
    (hasDerivAt_id' _).exp.fun_div (hasDerivAt_id' _) (by positivity)
  rw [hder.deriv]
  ring

end CraterShapeAndEfficiencyInGaussian
